import Mathlib

/-!
# Probability of untreated NF₃ emission: fault-tree identities for abatement and interlocks

An exhaust line carries NF₃ from a chamber clean. Independent faults have probabilities a (primary abatement failed), b (bypass valve open), d (changeover to standby abatement failed), z (bypass interlock failed) and w (shared controller failed). Untreated NF₃ escapes if the primary unit fails together with the changeover or controller, or if the bypass is open while the interlock or controller fails. These four pairs are the minimal cut sets; their probabilities sum to S = a(d+w)+b(z+w). The emission probability is P = w(a+b−ab)+(1−w)(ad+bz−abdz). The factor kap multiplies a, and r counts cut sets whose faults all occur.

In the covariance identity, a is any component's failure probability, and f0, g0 (working) and f1, g1 (failed) are the values of two functions of its state. In the union identity, a, b, d, z are four cut-set probabilities.
-/

open Real

namespace ProbabilityOfUntreatedNfEmissionFault

/-- For two functions f and g of the state of a component that fails with probability a, the covariance E[fg] − E[f]E[g] equals a(1 − a)(f1 − f0)(g1 − g0). -/
theorem covariance_of_functions_of_one_binary_state (a f0 f1 g0 g1 : ℝ) (ha : 0 < a) :
    (1 - a) * f0 * g0 + a * f1 * g1 - ((1 - a) * f0 + a * f1) * ((1 - a) * g0 + a * g1) = a * (1 - a) * (f1 - f0) * (g1 - g0) := by
  ring

/-- For four cut-set probabilities a, b, d, z, the union expression 1 − (1 − a)(1 − b)(1 − d)(1 − z) equals the sum of these probabilities, each multiplied by the complements of those before it. -/
theorem union_of_four_cut_sets_as_weighted_sum (a b d z : ℝ) (ha : 0 < a) (hb : 0 < b) (hd : 0 < d) (hz : 0 < z) :
    1 - (1 - a) * (1 - b) * (1 - d) * (1 - z) = a + b * (1 - a) + d * (1 - a) * (1 - b) + z * (1 - a) * (1 - b) * (1 - d) := by
  ring

/-- The number r of complete cut sets less the number r(r − 1)/2 of their pairs, subtracted from 1, gives (r − 1)(r − 2)/2. -/
theorem one_minus_count_less_pairs_factorizes (r : ℝ) (hr : 0 < r) :
    1 - (r - r * (r - 1) / 2) = (r - 1) * (r - 2) / 2 := by
  ring

/-- Multiplying the primary unit's failure probability a by kap changes the cut-set sum S by the relative amount (kap − 1) times a(d + w)/S, the share of S carried by the cut sets containing that failure. -/
theorem relative_change_of_cut_set_sum_on_scaling_primary_failure (a b d z w kap : ℝ) (ha : 0 < a) (hb : 0 < b) (hd : 0 < d) (hz : 0 < z) (hw : 0 < w)
    (hkap : 0 < kap) :
    (kap * a * (d + w) + b * (z + w)) / (a * (d + w) + b * (z + w)) - 1 = (kap - 1) * a * (d + w) / (a * (d + w) + b * (z + w)) := by
  field_simp
  ring

/-- The derivative of the emission probability P with respect to the primary unit's failure probability a is w(1 − b) + (1 − w)d(1 − bz). -/
theorem emission_probability_deriv_wrt_primary_failure (a b d z w : ℝ) (ha : 0 < a) (hb : 0 < b) (hd : 0 < d) (hz : 0 < z) (hw : 0 < w) :
    deriv (fun a ↦ w * (a + b - a * b) + (1 - w) * (a * d + b * z - a * b * d * z)) a = w * (1 - b) + (1 - w) * d * (1 - b * z) := by
  have hder : HasDerivAt (fun a ↦ w * (a + b - a * b) + (1 - w) * (a * d + b * z - a * b * d * z)) _ a :=
    ((((hasDerivAt_id' _).add_const b).fun_sub ((hasDerivAt_id' _).mul_const b)).const_mul w).fun_add (((((hasDerivAt_id' _).mul_const d).add_const (b * z)).fun_sub ((((hasDerivAt_id' _).mul_const b).mul_const d).mul_const z)).const_mul (1 - w))
  rw [hder.deriv]
  ring

/-- With the bypass interlock defeated (z = 1), the emission probability P equals b + (1 − b)a(d + w − dw). -/
theorem emission_probability_with_interlock_defeated (a b d w : ℝ) (ha : 0 < a) (hb : 0 < b) (hd : 0 < d) (hw : 0 < w) :
    w * (a + b - a * b) + (1 - w) * (a * d + b * 1 - a * b * d * 1) = b + (1 - b) * a * (d + w - d * w) := by
  ring

/-- The emission probability (a + b − ab)(d + w − dw), for a single shut-off channel of failure probability d replacing both changeover and interlock, minus the two-channel value P at z = d, equals −ab(1 − w)d(1 − d). -/
theorem emission_probability_change_with_single_channel (a b d w : ℝ) (ha : 0 < a) (hb : 0 < b) (hd : 0 < d) (hw : 0 < w) :
    (a + b - a * b) * (d + w - d * w) - (w * (a + b - a * b) + (1 - w) * (a * d + b * d - a * b * d * d)) = (-a) * b * (1 - w) * d * (1 - d) := by
  ring

end ProbabilityOfUntreatedNfEmissionFault
